import Mathlib

/-!
# Stationarity of the GW functional in a scalar model, and the local GW self-energy

In the GW approximation, the propagator G and screened interaction W make a functional Γ[G,W] stationary. Here matrices are replaced by positive numbers: g is the propagator, g0 the bare propagator, w the screened interaction and v0 the bare interaction. With two spin directions,

Γ = 2 ln g − 2(g/g0 − 1) − ½ ln w + ½(w/v0 − 1) − g²w,

where −g²w is the GW diagram. The self-energy Σ and polarization P are defined by the Dyson equations 1/g = 1/g0 − Σ and 1/w = 1/v0 − P.

The last theorem uses two momenta, a = 0 and b = π, at fixed imaginary time. There ga, gb and wa, wb are the propagator and screened interaction, taken positive, and gl, wl are their momentum averages (local parts). The GW self-energy Σ(k) is the average of −G(k−q)W(q) over q.
-/

open Real

namespace StationarityOfTheGwFunctionalIn

/-- The derivative of the scalar functional Γ with respect to the propagator g is 2(1/g − 1/g0 − gw). It vanishes exactly when the Dyson equation for g holds with Σ = −gw. -/
theorem scalar_gw_functional_deriv_propagator (g w g0 v0 : ℝ) (hg : 0 < g) (hw : 0 < w) (hg0 : 0 < g0) (hv0 : 0 < v0) :
    deriv (fun g ↦ 2 * log g - 2 * (g / g0 - 1) - log w / 2 + (w / v0 - 1) / 2 - g ^ 2 * w) g = 2 * (1 / g - 1 / g0 - g * w) := by
  have hder : HasDerivAt (fun g ↦ 2 * log g - 2 * (g / g0 - 1) - log w / 2 + (w / v0 - 1) / 2 - g ^ 2 * w) _ g :=
    ((((((hasDerivAt_id' _).log (by positivity)).const_mul 2).fun_sub ((((hasDerivAt_id' _).div_const g0).sub_const 1).const_mul 2)).sub_const (log w / 2)).add_const ((w / v0 - 1) / 2)).fun_sub (((hasDerivAt_id' _).fun_pow 2).mul_const w)
  rw [hder.deriv]
  ring

/-- The derivative of the scalar functional Γ with respect to the screened interaction w is ½(1/v0 − 1/w − 2g²). It vanishes exactly when the Dyson equation for w holds with P = 2g². -/
theorem scalar_gw_functional_deriv_screened_interaction (g w g0 v0 : ℝ) (hg : 0 < g) (hw : 0 < w) (hg0 : 0 < g0) (hv0 : 0 < v0) :
    deriv (fun w ↦ 2 * log g - 2 * (g / g0 - 1) - log w / 2 + (w / v0 - 1) / 2 - g ^ 2 * w) w = (1 / v0 - 1 / w - 2 * g ^ 2) / 2 := by
  have hder : HasDerivAt (fun w ↦ 2 * log g - 2 * (g / g0 - 1) - log w / 2 + (w / v0 - 1) / 2 - g ^ 2 * w) _ w :=
    (((((hasDerivAt_id' _).log (by positivity)).div_const 2).const_sub (2 * log g - 2 * (g / g0 - 1))).fun_add ((((hasDerivAt_id' _).div_const v0).sub_const 1).div_const 2)).fun_sub ((hasDerivAt_id' _).const_mul (g ^ 2))
  rw [hder.deriv]
  ring

/-- On a grid of two momenta, the momentum average of the GW self-energy equals −gl·wl, minus the product of the local propagator and the local screened interaction. -/
theorem two_momentum_average_of_gw_self_energy_eq_local_product (ga gb wa wb gl wl : ℝ) (hga : 0 < ga) (hgb : 0 < gb) (hwa : 0 < wa) (hwb : 0 < wb)
    (egl : gl = (ga + gb) / 2) (ewl : wl = (wa + wb) / 2) :
    ((-(ga * wa + gb * wb)) / 2 - (gb * wa + ga * wb) / 2) / 2 = (-gl) * wl := by
  subst ewl egl
  ring

end StationarityOfTheGwFunctionalIn
